import Mathlib

/-!
# Gilbert damping from spin–orbit torque correlations: algebraic steps

In a metallic ferromagnet with spin-independent scattering (ħ = 1), the transverse Kohn–Sham susceptibility is χₛ = msy/(Dz − z) + Kk/(Dz − z)². Here z is the frequency, Dz the exchange splitting plus Zeeman energy, msy the spin moment per atom in Bohr magnetons, and Kk the spin–orbit correction (generally complex, here real and positive); tt is a factor scaling Kk. x is a transition energy between one-electron states.

The Gilbert damping is evaluated, without vertex corrections, for a cubic two-orbital model with parallel wide bands and constant density of states ρ per atom and band. ws is the orbital splitting, ka = ξ/√3 with ξ the spin–orbit strength, and Gs the Lorentzian full level width (inverse lifetime); Dz ≫ ws, ξ, Gs. With E² = ws² + ka², the intraband and interband dampings are ka²/(E²·Gs) and ws²·Gs/(E²(E² + Gs²)), in units of 2ρ·ka²/msy.
-/

open Real

namespace GilbertDampingFromSpinOrbitTorque

/-- For positive Dz, x and z with z different from x and Dz, the energy denominator 1/(x − z) of the Kubo formula is exactly the sum of 1/(Dz − z), a term linear in Dz − x, and a remainder (Dz − x)²/((Dz − z)²(x − z)). -/
theorem kubo_denominator_expansion_with_remainder (Dz x z : ℝ) (hDz : 0 < Dz) (hx : 0 < x) (hz : 0 < z) (hne : x - z ≠ 0)
    (hne1 : Dz - z ≠ 0) (hne2 : (Dz - z) ^ 2 ≠ 0) (hne3 : (Dz - z) ^ 2 * (x - z) ≠ 0) :
    1 / (x - z) = 1 / (Dz - z) + (Dz - x) / (Dz - z) ^ 2 + (Dz - x) ^ 2 / ((Dz - z) ^ 2 * (x - z)) := by
  field_simp
  ring

/-- With the spin–orbit correction Kk scaled by tt, and for z ≠ Dz, the derivative of msy/χₛ with respect to tt at tt = 0 is −Kk/msy. -/
theorem inverse_kohn_sham_susceptibility_first_order_spin_orbit_term (Dz msy Kk z : ℝ) (hDz : 0 < Dz) (hmsy : 0 < msy) (hKk : 0 < Kk) (hz : 0 < z)
    (hne : msy / (Dz - z) + 0 * Kk / (Dz - z) ^ 2 ≠ 0) (hne1 : Dz - z ≠ 0)
    (hne2 : (Dz - z) ^ 2 ≠ 0) :
    deriv (fun tt ↦ msy / (msy / (Dz - z) + tt * Kk / (Dz - z) ^ 2)) 0 = (-Kk) / msy := by
  have hder : HasDerivAt (fun tt ↦ msy / (msy / (Dz - z) + tt * Kk / (Dz - z) ^ 2)) _ 0 :=
    (hasDerivAt_const _ msy).fun_div ((((hasDerivAt_id' _).mul_const Kk).div_const ((Dz - z) ^ 2)).const_add (msy / (Dz - z))) (by positivity)
  rw [hder.deriv]
  field_simp
  ring

/-- In the two-orbital model, the intraband and interband dampings add up to (ka² + Gs²)/(Gs(E² + Gs²)) in units of 2ρ·ka²/msy, where E² = ws² + ka². -/
theorem sum_of_intraband_and_interband_damping (Gs ka ws : ℝ) (hGs : 0 < Gs) (hka : 0 < ka) (hws : 0 < ws) :
    ka ^ 2 / ((ws ^ 2 + ka ^ 2) * Gs) + ws ^ 2 * Gs / ((ws ^ 2 + ka ^ 2) * (ws ^ 2 + ka ^ 2 + Gs ^ 2)) = (ka ^ 2 + Gs ^ 2) / (Gs * (ws ^ 2 + ka ^ 2 + Gs ^ 2)) := by
  field_simp
  ring

end GilbertDampingFromSpinOrbitTorque
